import Mathlib

/-!
# Nitride coverage of a silicon target sputtered in argon and nitrogen

Nitride covers a fraction of a silicon target. N₂ molecules bind only on bare silicon, argon ions remove nitrogen only from nitride, and nothing else changes the amount of nitrogen. Sticking probability and yield don't depend on coverage; fluxes are constant in time and uniform over the target or, with two zones, over each zone.

In the theorems on time course and on two zones, a is the number of nitrogen atoms a fully bare surface takes up per area and time, and b the number a fully covered one loses, in the two-zone case at the mean ion flux. S is the number of nitrogen atoms per area of nitride, q the starting coverage, sol the coverage at time t, and d the relative deviation of each zone's ion flux from the mean.

In the sensitivity theorems, x is the sticking probability, a the flux of N₂ molecules, b the ion flux, q the number of nitrogen atoms removed per ion striking nitride, and tf the steady coverage.
-/

open Real

namespace NitrideCoverageOfASiliconTarget

/-- The coverage that relaxes exponentially from q to a/(a + b) satisfies the nitrogen balance: S times its time derivative equals the uptake a(1 − sol) minus the loss b·sol. -/
theorem exponential_coverage_satisfies_nitrogen_balance (a b q t S sol : ℝ) (ha : 0 < a) (hb : 0 < b) (hq : 0 < q) (ht : 0 < t) (hS : 0 < S)
    (esol : sol = a / (a + b) + (q - a / (a + b)) * exp ((-(a + b)) * t / S)) :
    S * deriv (fun t ↦ a / (a + b) + (q - a / (a + b)) * exp ((-(a + b)) * t / S)) t = a * (1 - sol) - b * sol := by
  subst esol
  have hder : HasDerivAt (fun t ↦ a / (a + b) + (q - a / (a + b)) * exp ((-(a + b)) * t / S)) _ t :=
    ((((hasDerivAt_id' _).const_mul (-(a + b))).div_const S).exp.const_mul (q - a / (a + b))).const_add (a / (a + b))
  rw [hder.deriv]
  field_simp
  ring

/-- At time zero, the exponential expression for the coverage equals the starting coverage q. -/
theorem exponential_coverage_starts_at_initial_value (a b q S : ℝ) (ha : 0 < a) (hb : 0 < b) (hq : 0 < q) (hS : 0 < S) :
    a / (a + b) + (q - a / (a + b)) * exp ((-(a + b)) * 0 / S) = q := by
  norm_num

/-- The flux of N₂ molecules times the derivative of the steady coverage with respect to this flux equals tf(1 − tf). -/
theorem steady_coverage_sensitivity_to_molecular_flux (x a b q tf : ℝ) (hx : 0 < x) (ha : 0 < a) (hb : 0 < b) (hq : 0 < q)
    (etf : tf = 2 * x * a / (2 * x * a + b * q)) :
    a * deriv (fun a ↦ 2 * x * a / (2 * x * a + b * q)) a = tf * (1 - tf) := by
  subst etf
  have hder : HasDerivAt (fun a ↦ 2 * x * a / (2 * x * a + b * q)) _ a :=
    ((hasDerivAt_id' _).const_mul (2 * x)).fun_div (((hasDerivAt_id' _).const_mul (2 * x)).add_const (b * q)) (by positivity)
  rw [hder.deriv]
  field_simp

/-- The ion flux times the derivative of the steady coverage with respect to this flux equals −tf(1 − tf). -/
theorem steady_coverage_sensitivity_to_ion_flux (x a b q tf : ℝ) (hx : 0 < x) (ha : 0 < a) (hb : 0 < b) (hq : 0 < q)
    (etf : tf = 2 * x * a / (2 * x * a + b * q)) :
    b * deriv (fun b ↦ 2 * x * a / (2 * x * a + b * q)) b = (-tf) * (1 - tf) := by
  subst etf
  have hder : HasDerivAt (fun b ↦ 2 * x * a / (2 * x * a + b * q)) _ b :=
    (hasDerivAt_const _ (2 * x * a)).fun_div (((hasDerivAt_id' _).mul_const q).const_add (2 * x * a)) (by positivity)
  rw [hder.deriv]
  field_simp
  ring

/-- For two zones of equal area with ion fluxes 1 + d and 1 − d times the mean, the average of the two steady coverages equals a(a + b)/((a + b)² − d²b²). -/
theorem mean_coverage_of_two_zones_with_uneven_ion_flux (a b d : ℝ) (ha : 0 < a) (hb : 0 < b) (hd : 0 < d) (hne : a + b - d * b ≠ 0)
    (hne1 : (a + b) ^ 2 - d ^ 2 * b ^ 2 ≠ 0) :
    (a / (a + b + d * b) + a / (a + b - d * b)) / 2 = a * (a + b) / ((a + b) ^ 2 - d ^ 2 * b ^ 2) := by
  grind

end NitrideCoverageOfASiliconTarget
